import Mathlib

/-!
# Electron drift and power balance in an inductive discharge

A coil carrying an alternating current of fixed amplitude heats a plasma through its induced electric field alone. The electrons feel the field E₀ cos(w t) at time t, with angular frequency w, and lose momentum at the rate g. vdrift is their drift velocity at time t divided by eE₀/m, with e the elementary charge and m the electron mass.

For the power balance, the plasma is a ring of current coupled to the coil, with electron inertia neglected. x is the electron density divided by the density at which the ring's resistance equals its magnetic reactance. The power loss is proportional to x. y is the steady value of x, and 1 + y² is the square of the coil current divided by the minimum current that sustains the plasma. Net power means absorbed minus lost power, divided by the loss at x = 1.
-/

open Real

namespace ElectronDriftAndPowerBalanceIn

/-- The stated oscillating drift velocity satisfies the equation of motion of an electron driven by the alternating field and losing momentum at the rate g. -/
theorem drift_velocity_satisfies_equation_of_motion (t w g vdrift : ℝ) (ht : 0 < t) (hw : 0 < w) (hg : 0 < g)
    (evdrift : vdrift = (-(g * cos (w * t) + w * sin (w * t))) / (g ^ 2 + w ^ 2)) :
    deriv (fun t ↦ (-(g * cos (w * t) + w * sin (w * t))) / (g ^ 2 + w ^ 2)) t + g * vdrift = -cos (w * t) := by
  subst evdrift
  have hder : HasDerivAt (fun t ↦ (-(g * cos (w * t) + w * sin (w * t))) / (g ^ 2 + w ^ 2)) _ t :=
    ((((hasDerivAt_id' _).const_mul w).cos.const_mul g).fun_add (((hasDerivAt_id' _).const_mul w).sin.const_mul w)).fun_neg.div_const (g ^ 2 + w ^ 2)
  rw [hder.deriv]
  field_simp
  ring

/-- The net power x((1 + y²)/(1 + x²) − 1) equals x(y² − x²)/(1 + x²), which contains the difference between the squares of the steady and the actual density. -/
theorem net_power_eq_steady_density_form (x y : ℝ) (hx : 0 < x) (hy : 0 < y) :
    x * ((1 + y ^ 2) / (1 + x ^ 2) - 1) = x * (y ^ 2 - x ^ 2) / (1 + x ^ 2) := by
  field_simp
  ring

end ElectronDriftAndPowerBalanceIn
